import Mathlib

/-!
# Heater temperature for a wafer that transmits light

A wafer at uniform temperature T_w hangs between an opaque gray heater at T_h and a black shroud at T_c. The surfaces are large and parallel, heat passes only by radiation, and the state is steady. Optical values are the same for all wavelengths and directions.

xh is the emissivity of the heater, xb the emissivity of each of the two wafer faces, and xt the fraction of the light falling on either face that leaves through the other.

The required heater temperature follows from T_h⁴ = T_w⁴ + A·(T_w⁴ − T_c⁴). The coefficient A is the sum of an opaque-wafer term, xb/E with E = 1/(1/xh + 1/xb − 1), and a transmission term, (1/xh − 1)·xt·(1 + xb/xb), where xb/xb is the ratio of front to back emissivity.
-/

open Real

namespace HeaterTemperatureForAWaferThat

/-- For a wafer with equal face emissivities, the opaque-wafer term and the transmission term add up to A = 1 + (1/xh − 1)·(xb + 2·xt). -/
theorem heater_coefficient_of_transmitting_wafer_with_equal_faces (xh xb xt : ℝ) (hxh : 0 < xh) (hxb : 0 < xb) (hxt : 0 < xt)
    (hne : 1 / (1 / xh + 1 / xb - 1) ≠ 0) (hne1 : 1 / xh + 1 / xb - 1 ≠ 0) :
    xb / (1 / (1 / xh + 1 / xb - 1)) + (1 / xh - 1) * xt * (1 + xb / xb) = 1 + (1 / xh - 1) * (xb + 2 * xt) := by
  field_simp
  ring

/-- If the emissivity xb in the opaque-wafer term is replaced by xb + xt, the term equals 1 + (1/xh − 1)·(xb + xt). -/
theorem opaque_term_with_transmission_counted_as_absorption (xh xb xt : ℝ) (hxh : 0 < xh) (hxb : 0 < xb) (hxt : 0 < xt) :
    (xb + xt) * (1 / xh + 1 / (xb + xt) - 1) = 1 + (1 / xh - 1) * (xb + xt) := by
  field_simp
  ring

end HeaterTemperatureForAWaferThat
